import Mathlib

/-!
# Laser ablation pressure: flux balances across the conduction layer

A laser ablates a planar target. A steady conduction layer joins the ablation front (no internal energy, no heat flux) to the absorbing critical surface. There matter streams at the isothermal sound speed cs into an isothermal, monatomic ideal-gas corona, which draws the heat flux rc·cs³. Here rc is the critical mass density and rc/dl the cold target's density. Mass, momentum and energy fluxes (in the front's frame, positive toward the laser) are constant across the layer. Radiation losses and light momentum are neglected.

Only the last theorem includes an ionisation energy χ per atom of mass M, for dl → 0. There y = cs/c₀, with c₀ the sound speed for χ = 0 at equal absorbed intensity. Then y² is the corresponding ratio of ablation pressures, and energy balance reads y³ + ηy = 1, with η = χ/(4Mc₀²).
-/

open Real

namespace LaserAblationPressureFluxBalancesAcross

/-- The momentum flux 2·rc·cs² at the critical surface, minus the cold matter's momentum flux by motion, (rc·cs)²/(rc/dl), gives the ablation pressure (2 − dl)·rc·cs². -/
theorem ablation_pressure_from_momentum_balance (cs rc dl : ℝ) (hcs : 0 < cs) (hrc : 0 < rc) (hdl : 0 < dl) :
    2 * rc * cs ^ 2 - (rc * cs) ^ 2 / (rc / dl) = (2 - dl) * rc * cs ^ 2 := by
  field_simp

/-- The mass flux rc·cs times the sum of the cold matter's enthalpy per mass (ablation pressure over density) and kinetic energy per mass (at speed dl·cs) equals (2·dl − dl²/2)·rc·cs³. -/
theorem energy_flux_at_ablation_front (cs rc dl : ℝ) (hcs : 0 < cs) (hrc : 0 < rc) (hdl : 0 < dl) :
    rc * cs * ((2 - dl) * rc * cs ^ 2 / (rc / dl) + (dl * cs) ^ 2 / 2) = (2 * dl - dl ^ 2 / 2) * rc * cs ^ 3 := by
  field_simp
  ring

/-- The jump of the heat flux at the critical surface, which is the absorbed intensity, equals (4 − 2·dl + dl²/2)·rc·cs³. The heat flux is rc·cs³ on the corona side, and on the target side it is the energy flux at the ablation front minus the flux of enthalpy and kinetic energy at the critical surface. -/
theorem absorbed_intensity_from_heat_flux_jump (cs rc dl : ℝ) (hcs : 0 < cs) (hrc : 0 < rc) (hdl : 0 < dl) :
    rc * cs ^ 3 - (rc * cs * ((2 - dl) * rc * cs ^ 2 / (rc / dl) + (dl * cs) ^ 2 / 2) - rc * cs * (5 / 2 * cs ^ 2 + cs ^ 2 / 2)) = (4 - 2 * dl + dl ^ 2 / 2) * rc * cs ^ 3 := by
  field_simp
  ring

/-- For y > 0 and η = (1 − y³)/y, the pressure ratio y² minus the linear estimate 1 − 2η/3 equals (1 − y)²(y + 2)/(3y). -/
theorem pressure_ratio_minus_linear_estimate_with_ionisation (y : ℝ) (hy : 0 < y) :
    y ^ 2 - (1 - 2 * ((1 - y ^ 3) / y) / 3) = (1 - y) ^ 2 * (y + 2) / (3 * y) := by
  field_simp
  ring

end LaserAblationPressureFluxBalancesAcross
